import Mathlib

/-!
# Potential and free energy in the channel of a lateral JFET

A p-type channel lies between two strongly doped n-type gates, with gates, source and drain at the same bias. The junctions are abrupt, the depletion approximation holds, and the gates take up none of the built-in voltage V. The channel has width w, uniform net acceptor density N and permittivity ep; q is the elementary charge.

In a fully depleted channel, the potential at distance x from the midplane is V − q·N/(2·ep)·(w²/4 − x²), with its zero at the potential of a neutral channel.

A depleted layer of thickness s next to one gate has the free energy q²·N²·s³/(6·ep) − q·N·V·s per unit junction area, relative to neutral gates and channel. The first term is the field energy, the second the gain from electron transfer. Where two such layers fill the channel, t is the distance of their meeting plane from the midplane.
-/

open Real

namespace PotentialAndFreeEnergyInThe

/-- At the junction x = w/2, the potential of the fully depleted channel equals the built-in voltage. -/
theorem depleted_channel_potential_at_gate (w N V ep q : ℝ) (hw : 0 < w) (hN : 0 < N) (hV : 0 < V) (hep : 0 < ep) (hq : 0 < q) :
    V - q * N / (2 * ep) * (w ^ 2 / 4 - (w / 2) ^ 2) = V := by
  ring

/-- The derivative of the free energy of one depleted layer with respect to its thickness s is q·N·(q·N·s²/(2·ep) − V). -/
theorem deriv_layer_free_energy (s N V ep q : ℝ) (hs : 0 < s) (hN : 0 < N) (hV : 0 < V) (hep : 0 < ep) (hq : 0 < q) :
    deriv (fun s ↦ q ^ 2 * N ^ 2 * s ^ 3 / (6 * ep) - q * N * V * s) s = q * N * (q * N * s ^ 2 / (2 * ep) - V) := by
  have hder : HasDerivAt (fun s ↦ q ^ 2 * N ^ 2 * s ^ 3 / (6 * ep) - q * N * V * s) _ s :=
    ((((hasDerivAt_id' _).fun_pow 3).const_mul (q ^ 2 * N ^ 2)).div_const (6 * ep)).fun_sub ((hasDerivAt_id' _).const_mul (q * N * V))
  rw [hder.deriv]
  ring

/-- Two depleted layers of thicknesses w/2 + t and w/2 − t have together the free energy of two layers of thickness w/2 plus q²·N²·w·t²/(2·ep). -/
theorem free_energy_of_layers_meeting_off_midplane (t w N V ep q : ℝ) (ht : 0 < t) (hw : 0 < w) (hN : 0 < N) (hV : 0 < V) (hep : 0 < ep)
    (hq : 0 < q) :
    q ^ 2 * N ^ 2 * (w / 2 + t) ^ 3 / (6 * ep) - q * N * V * (w / 2 + t) + (q ^ 2 * N ^ 2 * (w / 2 - t) ^ 3 / (6 * ep) - q * N * V * (w / 2 - t)) = 2 * (q ^ 2 * N ^ 2 * (w / 2) ^ 3 / (6 * ep) - q * N * V * (w / 2)) + q ^ 2 * N ^ 2 * w * t ^ 2 / (2 * ep) := by
  ring

/-- The negative derivative of the layer free energy with respect to thickness, taken at w/2 and divided by the acceptor density, equals q times the midplane potential of the fully depleted channel. -/
theorem neg_deriv_free_energy_eq_midplane_energy (w N V ep q : ℝ) (hw : 0 < w) (hN : 0 < N) (hV : 0 < V) (hep : 0 < ep) (hq : 0 < q) :
    (-deriv (fun s ↦ q ^ 2 * N ^ 2 * s ^ 3 / (6 * ep) - q * N * V * s) (w / 2)) / N = q * (V - q * N / (2 * ep) * (w ^ 2 / 4 - 0 ^ 2)) := by
  have hder : HasDerivAt (fun s ↦ q ^ 2 * N ^ 2 * s ^ 3 / (6 * ep) - q * N * V * s) _ (w / 2) :=
    ((((hasDerivAt_id' _).fun_pow 3).const_mul (q ^ 2 * N ^ 2)).div_const (6 * ep)).fun_sub ((hasDerivAt_id' _).const_mul (q * N * V))
  rw [hder.deriv]
  field_simp
  ring

end PotentialAndFreeEnergyInThe
